import Mathlib

/-!
# Lagrange's equations for a perpendicular free layer under spin torque

A uniaxial free layer in a spin valve is treated as one rigid moment, with the reference magnetisation fixed along the film normal and no applied field. The moment has polar angle th, measured from the parallel state, and thd and phd stand for the time derivatives of its polar angle and azimuth. The spin torque alone turns the moment at the rate a · sin th. The symbol d is the Gilbert damping constant, and w = γμ₀H_k is the precession frequency of the undamped layer near the parallel state at zero current, with γ the gyromagnetic ratio and H_k the net anisotropy field.

The premises are that a, w, d and th are positive, that sin th ≠ 0, and that the rates are thd = sin th · (a − d · w · cos th) / (1 + d²) and phd = w · cos th + d · thd / sin th.
-/

open Real

namespace LagrangeSEquationsForAPerpendicular

/-- The given rates satisfy Lagrange's equation for the azimuth, divided by the magnitude of the layer's angular momentum. The polar motion term and the damping term add up to the spin-torque term a · sin² th. -/
theorem rates_satisfy_azimuthal_lagrange_equation (a w d th thd phd : ℝ) (ha : 0 < a) (hw : 0 < w) (hd : 0 < d) (hth : 0 < th)
    (hne : sin th ≠ 0) (ethd : thd = sin th * (a - d * w * cos th) / (1 + d ^ 2))
    (ephd : phd = w * cos th + d * thd / sin th) :
    sin th * thd + d * (sin th) ^ 2 * phd = a * (sin th) ^ 2 := by
  subst ephd ethd
  field_simp
  ring

/-- The given rates satisfy Lagrange's equation for the polar angle, divided by the magnitude of the layer's angular momentum. The anisotropy term and the damping term add up to the precession term sin th · phd. -/
theorem rates_satisfy_polar_lagrange_equation (a w d th thd phd : ℝ) (ha : 0 < a) (hw : 0 < w) (hd : 0 < d) (hth : 0 < th)
    (hne : sin th ≠ 0) (ethd : thd = sin th * (a - d * w * cos th) / (1 + d ^ 2))
    (ephd : phd = w * cos th + d * thd / sin th) :
    w * sin th * cos th + d * thd = sin th * phd := by
  subst ephd ethd
  field_simp

end LagrangeSEquationsForAPerpendicular
